import Mathlib

/-!
# Variational and local energies of trial functions for a two-electron ion

A nonrelativistic two-electron ion has a fixed nucleus of charge q (atomic units). The electrons lie at distances p1 and p2 from the nucleus and p12 from each other; ct is the cosine of the angle between their position vectors. For the trial function ψ = exp[−z(p1+p2) + u(p12)], the local energy Hψ/ψ is taken as given:

−z² + (z−q)(1/p1+1/p2) + (1−2u′)/p12 − u″ − u′² + z·u′·Gs,

where Gs = (p1+p2)(1−ct)/p12 and primes denote derivatives with respect to p12. The variational energy is its average over the normalised density ψ². For u = 0, the averages ⟨1/p1⟩ = ⟨1/p2⟩ = z and ⟨1/p12⟩ = 5z/8 are also given.

Choosing z = q and u = p12/[2(1+b·p12)], with parameter b > 0, meets both cusp conditions (z = q, u′(0) = 1/2). For this choice, ELc is the local energy written using ss = 1/(1+b·p12).
-/

open Real

namespace VariationalAndLocalEnergiesOfTrial

/-- The variational energy of the product trial function (u = 0), −z² + 2z(z − q) + 5z/8, equals [z − (q − 5/16)]² − (q − 5/16)². -/
theorem variational_energy_completed_square (z q : ℝ) (hz : 0 < z) (hq : 0 < q) :
    (-z ^ 2) + 2 * z * (z - q) + 5 * z / 8 = (z - (q - 5 / 16)) ^ 2 - (q - 5 / 16) ^ 2 := by
  ring

/-- With z = q, u′ = 1/[2(1 + b·p12)²] and u″ = −b/(1 + b·p12)³ inserted, the local energy expression equals ELc = −q² + b(ss + ss² + ss³) − ss⁴/4 + q·ss²·Gs/2 for positive distances p1, p2 and p12. -/
theorem local_energy_with_both_cusps_closed_form (q b p1 p2 p12 ct Gs ss ELc : ℝ) (hq : 0 < q) (hb : 0 < b) (hp1 : 0 < p1) (hp2 : 0 < p2)
    (hp12 : 0 < p12) (eGs : Gs = (p1 + p2) * (1 - ct) / p12) (ess : ss = 1 / (1 + b * p12))
    (eELc : ELc = (-q ^ 2) + b * (ss + ss ^ 2 + ss ^ 3) - ss ^ 4 / 4 + q * ss ^ 2 * Gs / 2) :
    (-q ^ 2) + (q - q) * (1 / p1 + 1 / p2) + (1 - 2 * (1 / 2 / (1 + b * p12) ^ 2)) / p12 - (-2) * (1 / 2) * b / (1 + b * p12) ^ 3 - (1 / 2 / (1 + b * p12) ^ 2) ^ 2 + q * (1 / 2 / (1 + b * p12) ^ 2) * ((p1 + p2) * (1 - ct) / p12) = ELc := by
  subst eELc ess eGs
  field_simp
  ring

end VariationalAndLocalEnergiesOfTrial
